import Mathlib

/-!
# Vapour saturation and solid depletion in a packed sublimation bed

Precursor-free carrier gas passes in plug flow through an isothermal bed of subliming solid, such as trimethylindium; the vapour is dilute and quasi-steady. Here zz is distance from the inlet, tt time, kk the mass-transfer coefficient, aa the initial sublimation area per bed volume, uu the superficial velocity, cD the vapour concentration, cc its saturated value, nD the moles of solid per bed volume, and nn its initial value. Scaled distance is x = kk·aa·zz/uu and scaled time is T = kk·aa·cc·tt/nn.

With saturation s (concentration over cc), remaining solid fraction m, and ratio r of current to initial area, the assumed balances are ∂s/∂x = r(1−s) and ∂m/∂T = −r(1−s). sW is s for constant area (r=1). sC is s downstream of the emptied zone when constant-area sublimation is cut off at m=0. sM and mM are s and m for area proportional to remaining solid (r=m).
-/

open Real

namespace VapourSaturationAndSolidDepletionIn

/-- The saturation profile s = 1 − exp(−x) satisfies the constant-area vapour balance ∂s/∂x = 1 − s. -/
theorem constant_area_saturation_satisfies_vapour_balance (x sW : ℝ) (hx : 0 < x) (esW : sW = 1 - exp (-x)) :
    deriv (fun x ↦ 1 - exp (-x)) x = 1 - sW := by
  subst esW
  have hder : HasDerivAt (fun x ↦ 1 - exp (-x)) _ x :=
    (hasDerivAt_id' _).fun_neg.exp.const_sub 1
  rw [hder.deriv]
  ring

/-- The solid fraction m = 1 − T·exp(−x) satisfies the constant-area solid balance ∂m/∂T = −(1 − s), with s = 1 − exp(−x). -/
theorem constant_area_solid_satisfies_solid_balance (x T sW : ℝ) (hx : 0 < x) (hT : 0 < T) (esW : sW = 1 - exp (-x)) :
    deriv (fun T ↦ 1 - T * exp (-x)) T = -(1 - sW) := by
  subst esW
  have hder : HasDerivAt (fun T ↦ 1 - T * exp (-x)) _ T :=
    ((hasDerivAt_id' _).mul_const (exp (-x))).const_sub 1
  rw [hder.deriv]
  ring

/-- The cut-off model's downstream expression s = 1 − exp(T − 1 − x) satisfies the constant-area vapour balance ∂s/∂x = 1 − s. -/
theorem cutoff_saturation_satisfies_vapour_balance (x T sC : ℝ) (hx : 0 < x) (hT : 0 < T) (esC : sC = 1 - exp (T - 1 - x)) :
    deriv (fun x ↦ 1 - exp (T - 1 - x)) x = 1 - sC := by
  subst esC
  have hder : HasDerivAt (fun x ↦ 1 - exp (T - 1 - x)) _ x :=
    ((hasDerivAt_id' _).const_sub (T - 1)).exp.const_sub 1
  rw [hder.deriv]
  ring

/-- The cut-off model's downstream expressions m = s = 1 − exp(T − 1 − x) satisfy the constant-area solid balance ∂m/∂T = −(1 − s). -/
theorem cutoff_solid_satisfies_solid_balance (x T sC : ℝ) (hx : 0 < x) (hT : 0 < T) (esC : sC = 1 - exp (T - 1 - x)) :
    deriv (fun T ↦ 1 - exp (T - 1 - x)) T = -(1 - sC) := by
  subst esC
  have hder : HasDerivAt (fun T ↦ 1 - exp (T - 1 - x)) _ T :=
    (((hasDerivAt_id' _).sub_const 1).sub_const x).exp.const_sub 1
  rw [hder.deriv]
  ring

/-- At T = 1, the cut-off solid fraction 1 − exp(T − 1 − x) equals the constant-area solid fraction 1 − T·exp(−x). -/
theorem cutoff_solid_matches_constant_area_at_unit_time (x : ℝ) (hx : 0 < x) :
    1 - exp (1 - 1 - x) = 1 - 1 * exp (-x) := by
  ring

/-- At T = 1, the cut-off saturation 1 − exp(T − 1 − x) equals the constant-area saturation 1 − exp(−x). -/
theorem cutoff_saturation_matches_constant_area_at_unit_time (x sW : ℝ) (hx : 0 < x) (esW : sW = 1 - exp (-x)) :
    1 - exp (1 - 1 - x) = sW := by
  subst esW
  ring

/-- The profiles s = (exp(x) − 1)/(exp(x) + exp(T) − 1) and m = exp(x)/(exp(x) + exp(T) − 1) satisfy ∂s/∂x = m(1 − s), the vapour balance for an area proportional to the remaining solid. -/
theorem proportional_area_profiles_satisfy_vapour_balance (x T mM sM : ℝ) (hx : 0 < x) (hT : 0 < T) (hne : exp x + exp T - 1 ≠ 0)
    (emM : mM = exp x / (exp x + exp T - 1)) (esM : sM = (exp x - 1) / (exp x + exp T - 1)) :
    deriv (fun x ↦ (exp x - 1) / (exp x + exp T - 1)) x = mM * (1 - sM) := by
  subst esM emM
  have hder : HasDerivAt (fun x ↦ (exp x - 1) / (exp x + exp T - 1)) _ x :=
    ((hasDerivAt_id' _).exp.sub_const 1).fun_div (((hasDerivAt_id' _).exp.add_const (exp T)).sub_const 1) hne
  rw [hder.deriv]
  field_simp

/-- The profiles s = (exp(x) − 1)/(exp(x) + exp(T) − 1) and m = exp(x)/(exp(x) + exp(T) − 1) satisfy ∂m/∂T = −m(1 − s), the solid balance for an area proportional to the remaining solid. -/
theorem proportional_area_profiles_satisfy_solid_balance (x T mM sM : ℝ) (hx : 0 < x) (hT : 0 < T) (hne : exp x + exp T - 1 ≠ 0)
    (emM : mM = exp x / (exp x + exp T - 1)) (esM : sM = (exp x - 1) / (exp x + exp T - 1)) :
    deriv (fun T ↦ exp x / (exp x + exp T - 1)) T = (-mM) * (1 - sM) := by
  subst esM emM
  have hder : HasDerivAt (fun T ↦ exp x / (exp x + exp T - 1)) _ T :=
    (hasDerivAt_const _ (exp x)).fun_div (((hasDerivAt_id' _).exp.const_add (exp x)).sub_const 1) hne
  rw [hder.deriv]
  field_simp
  ring

/-- At the inlet x = 0, the proportional-area saturation profile gives 1 − s = 1 for every T > 0, so the gas there carries no precursor. -/
theorem proportional_area_saturation_vanishes_at_inlet (T : ℝ) (hT : 0 < T) (hne : exp 0 + exp T - 1 ≠ 0) :
    1 - (exp 0 - 1) / (exp 0 + exp T - 1) = 1 := by
  norm_num

/-- At T = 0, the proportional-area solid fraction equals 1 at every x > 0. -/
theorem proportional_area_solid_fraction_is_initially_one (x : ℝ) (hx : 0 < x) (hne : exp x + exp 0 - 1 ≠ 0) :
    exp x / (exp x + exp 0 - 1) = 1 := by
  norm_num

/-- In dimensional variables, the proportional-area profiles satisfy the vapour balance uu·∂cD/∂zz = kk·aa·(nD/nn)·(cc − cD). -/
theorem dimensional_profiles_satisfy_vapour_balance (zz tt kk aa uu cc nn cD nD : ℝ) (hzz : 0 < zz) (htt : 0 < tt) (hkk : 0 < kk)
    (haa : 0 < aa) (huu : 0 < uu) (hcc : 0 < cc) (hnn : 0 < nn)
    (hne : exp (kk * aa * zz / uu) + exp (kk * aa * cc * tt / nn) - 1 ≠ 0)
    (ecD : cD = cc * ((exp (kk * aa * zz / uu) - 1) / (exp (kk * aa * zz / uu) + exp (kk * aa * cc * tt / nn) - 1)))
    (enD : nD = nn * (exp (kk * aa * zz / uu) / (exp (kk * aa * zz / uu) + exp (kk * aa * cc * tt / nn) - 1))) :
    uu * deriv (fun zz ↦ cc * ((exp (kk * aa * zz / uu) - 1) / (exp (kk * aa * zz / uu) + exp (kk * aa * cc * tt / nn) - 1))) zz = kk * aa * (nD / nn) * (cc - cD) := by
  subst enD ecD
  have hder : HasDerivAt (fun zz ↦ cc * ((exp (kk * aa * zz / uu) - 1) / (exp (kk * aa * zz / uu) + exp (kk * aa * cc * tt / nn) - 1))) _ zz :=
    (((((hasDerivAt_id' _).const_mul (kk * aa)).div_const uu).exp.sub_const 1).fun_div (((((hasDerivAt_id' _).const_mul (kk * aa)).div_const uu).exp.add_const (exp (kk * aa * cc * tt / nn))).sub_const 1) hne).const_mul cc
  rw [hder.deriv]
  grind

/-- In dimensional variables, the proportional-area profiles satisfy the solid balance ∂nD/∂tt = −kk·aa·(nD/nn)·(cc − cD). -/
theorem dimensional_profiles_satisfy_solid_balance (zz tt kk aa uu cc nn cD nD : ℝ) (hzz : 0 < zz) (htt : 0 < tt) (hkk : 0 < kk)
    (haa : 0 < aa) (huu : 0 < uu) (hcc : 0 < cc) (hnn : 0 < nn)
    (hne : exp (kk * aa * zz / uu) + exp (kk * aa * cc * tt / nn) - 1 ≠ 0)
    (ecD : cD = cc * ((exp (kk * aa * zz / uu) - 1) / (exp (kk * aa * zz / uu) + exp (kk * aa * cc * tt / nn) - 1)))
    (enD : nD = nn * (exp (kk * aa * zz / uu) / (exp (kk * aa * zz / uu) + exp (kk * aa * cc * tt / nn) - 1))) :
    deriv (fun tt ↦ nn * (exp (kk * aa * zz / uu) / (exp (kk * aa * zz / uu) + exp (kk * aa * cc * tt / nn) - 1))) tt = (-kk) * aa * (nD / nn) * (cc - cD) := by
  subst enD ecD
  have hder : HasDerivAt (fun tt ↦ nn * (exp (kk * aa * zz / uu) / (exp (kk * aa * zz / uu) + exp (kk * aa * cc * tt / nn) - 1))) _ tt :=
    ((hasDerivAt_const _ (exp (kk * aa * zz / uu))).fun_div (((((hasDerivAt_id' _).const_mul (kk * aa * cc)).div_const nn).exp.const_add (exp (kk * aa * zz / uu))).sub_const 1) hne).const_mul nn
  rw [hder.deriv]
  field_simp
  ring

end VapourSaturationAndSolidDepletionIn
